import Mathlib

/-!
# Logarithmic threshold loss of a leaky floating-gate cell

A memory cell's floating gate holds charge −sg and couples to control gate, substrate, source and drain through constant capacitances cp, cb, cs, cd, with total ctot (also ct). Charges, capacitances and currents are per unit tunnel area. Source and substrate are grounded; vg, vd, vfg are the control-gate, drain and floating-gate potentials. The threshold vts is the control-gate voltage bringing the floating gate to von during a read; vt0s is the neutral cell's threshold. In storage the drain is also grounded, and the uniform field F = −vfg/dox in the tunnel oxide of thickness dox drives the leakage current density j0·exp(F/f0). Charge conservation gives the field Fs = fi − f0·ln(1 + t/taus) at time t after programming, with initial field fi and time constant taus; this solution is taken as given. The threshold loss is dVs, its voltage scale Us.
-/

open Real

namespace LogarithmicThresholdLossOfALeaky

/-- With source and substrate grounded and positive control-gate and drain voltages, the floating-gate potential vfg = (−sg + cp·vg + cd·vd)/ctot makes the charges on the four capacitors add up to the stored charge −sg. -/
theorem floating_gate_potential_satisfies_charge_balance (cp sg cs cb cd vd vg ctot vfg : ℝ) (hcp : 0 < cp) (hsg : 0 < sg) (hcs : 0 < cs)
    (hcb : 0 < cb) (hcd : 0 < cd) (hvd : 0 < vd) (hvg : 0 < vg)
    (ectot : ctot = cp + cb + cs + cd) (evfg : vfg = ((-sg) + cp * vg + cd * vd) / ctot) :
    cp * (vfg - vg) + cb * vfg + cs * vfg + cd * (vfg - vd) = -sg := by
  subst evfg ectot
  field_simp
  ring

/-- With drain read voltage vd and neutral threshold vt0s = (ctot·von − cd·vd)/cp, the control-gate voltage vts = vt0s + sg/cp brings the floating gate carrying the charge −sg exactly to the potential von. -/
theorem shifted_threshold_brings_floating_gate_to_turn_on (cp sg cs cb cd von vd ctot vt0s vts : ℝ) (hcp : 0 < cp) (hsg : 0 < sg) (hcs : 0 < cs)
    (hcb : 0 < cb) (hcd : 0 < cd) (hvon : 0 < von) (hvd : 0 < vd)
    (ectot : ctot = cp + cb + cs + cd) (evt0s : vt0s = (ctot * von - cd * vd) / cp)
    (evts : vts = vt0s + sg / cp) :
    ((-sg) + cp * vts + cd * vd) / (cp + cb + cs + cd) = von := by
  subst evts evt0s ectot
  field_simp
  ring

/-- With source, drain and substrate grounded and a positive control-gate voltage vg, the oxide field equals (cp/ctot)·(vts − vt0s − vg)/dox, where cp/ctot is the gate coupling ratio. -/
theorem storage_field_in_terms_of_threshold (cp dox sg cs cb cd von vd vg ctot vt0s vts : ℝ) (hcp : 0 < cp) (hdox : 0 < dox)
    (hsg : 0 < sg) (hcs : 0 < cs) (hcb : 0 < cb) (hcd : 0 < cd) (hvon : 0 < von)
    (hvd : 0 < vd) (hvg : 0 < vg) (ectot : ctot = cp + cb + cs + cd)
    (evt0s : vt0s = (ctot * von - cd * vd) / cp) (evts : vts = vt0s + sg / cp) :
    (-(((-sg) + cp * vg + cd * 0) / (cp + cb + cs + cd))) / dox = cp / ctot * (vts - vt0s - vg) / dox := by
  subst evts evt0s ectot
  field_simp
  ring

/-- At t = 0, the logarithmic field law with time constant ct·dox·f0/(j0·exp(fi/f0)) gives the initial field fi. -/
theorem logarithmic_field_law_starts_at_initial_field (fi f0 j0 ct dox : ℝ) (hfi : 0 < fi) (hf0 : 0 < f0) (hj0 : 0 < j0) (hct : 0 < ct)
    (hdox : 0 < dox) :
    fi - f0 * log (1 + 0 / (ct * dox * f0 / (j0 * exp (fi / f0)))) = fi := by
  norm_num

/-- If the field decays as Fs = fi − f0·ln(1 + t/taus), the threshold loss dVs = ct·dox·(fi − Fs)/cp equals Us·ln(1 + t/taus), where Us = ct·dox·f0/cp and taus = ct·dox·f0/(j0·exp(fi/f0)). -/
theorem threshold_loss_logarithmic_from_field_decay (t fi f0 j0 ct cp dox Us taus Fs dVs : ℝ) (ht : 0 < t) (hfi : 0 < fi) (hf0 : 0 < f0)
    (hj0 : 0 < j0) (hct : 0 < ct) (hcp : 0 < cp) (hdox : 0 < dox)
    (eUs : Us = ct * dox * f0 / cp) (etaus : taus = ct * dox * f0 / (j0 * exp (fi / f0)))
    (eFs : Fs = fi - f0 * log (1 + t / taus)) (edVs : dVs = ct * dox * (fi - Fs) / cp) :
    dVs = Us * log (1 + t / taus) := by
  subst edVs eFs etaus eUs
  ring

end LogarithmicThresholdLossOfALeaky
